import Mathlib

/-!
# Coulomb levels and the fourth moment of momentum of a hydrogen-like exciton

An electron and a hole in parabolic, nondegenerate bands, without spin and at zero total momentum, have the Hamiltonian p²/(2m) − k/r. Here m is the reduced mass, k = e²/(4πε₀ε) the Coulomb strength, and ħ = 1. En is a bound-state energy measured from the band gap. Angular momentum and the rescaled Runge–Lenz vector form two su(2) algebras sharing the quantum number j. The principal quantum number is n = 2j + 1, and l is the orbital quantum number.

P4 stands for ⟨p⁴⟩, which enters the first-order level shift from band nonparabolicity. With lengths in exciton Bohr radii and momenta in their inverse, the Schrödinger equation gives ⟨p⁴⟩ = 4⟨1/r²⟩ − (4/n²)⟨1/r⟩ + 1/n⁴. This relation and the averages ⟨1/r⟩ = 1/n² and ⟨1/r²⟩ = 1/[n³(l + ½)] are taken as given.
-/

open Real

namespace CoulombLevelsAndTheFourthMoment

/-- For positive m, k and j, the Coulomb level En = −mk²/[2(2j + 1)²] satisfies the su(2) Casimir relation 4j(j + 1) = −mk²/(2En) − 1. -/
theorem coulomb_level_satisfies_casimir_relation (m k j En : ℝ) (hm : 0 < m) (hk : 0 < k) (hj : 0 < j) (hne : 2 * En ≠ 0)
    (eEn : En = (-m) * k ^ 2 / (2 * (2 * j + 1) ^ 2)) :
    4 * j * (j + 1) = (-m) * k ^ 2 / (2 * En) - 1 := by
  subst eEn
  field_simp
  ring

/-- For positive n and l, the expression 4⟨1/r²⟩ − (4/n²)⟨1/r⟩ + 1/n⁴, with ⟨1/r²⟩ = 1/[n³(l + ½)] and ⟨1/r⟩ = 1/n² inserted, equals P4 = 4/[n³(l + ½)] − 3/n⁴. -/
theorem p4_from_radial_averages_equals_closed_form (n l P4 : ℝ) (hn : 0 < n) (hl : 0 < l) (eP4 : P4 = 4 / (n ^ 3 * (l + 1 / 2)) - 3 / n ^ 4) :
    4 / (n ^ 3 * (l + 1 / 2)) - 4 / n ^ 2 * (1 / n ^ 2) + 1 / n ^ 4 = P4 := by
  subst eP4
  ring

end CoulombLevelsAndTheFourthMoment
